import Mathlib

/-!
# Electrons crossing a diffuse metal–metal interface

Independent electrons cross a plane interface between metals 1 and 2 elastically. The interface is diffuse: an electron loses all memory of its direction and side of origin. The electron energy en is measured from the band bottom, and the electrochemical potential ch from the same zero; th is the thermal energy k_B·T. At a given energy, z1 and z2 are the numbers of arriving states per unit interface area on sides 1 and 2, both spins included, and g1 and g2 are the occupations of these states.

For free electrons, a1 and a2 are the Fermi energies of the two metals above their band bottoms, and y is the energy measured from the common Fermi level. The free-electron density of states is in units with ħ = mₑ = 1.
-/

open Real

namespace ElectronsCrossingADiffuseMetalMetal

/-- The derivative of the Fermi function with respect to the thermal energy th is −(en − ch)/th times its derivative with respect to the energy en. -/
theorem fermi_temperature_deriv_eq_energy_deriv (en ch th : ℝ) (hen : 0 < en) (hch : 0 < ch) (hth : 0 < th) :
    deriv (fun th ↦ 1 / (exp ((en - ch) / th) + 1)) th = (-(en - ch)) / th * deriv (fun en ↦ 1 / (exp ((en - ch) / th) + 1)) en := by
  have hder1 : HasDerivAt (fun th ↦ 1 / (exp ((en - ch) / th) + 1)) _ th :=
    (hasDerivAt_const _ 1).fun_div (((hasDerivAt_const _ (en - ch)).fun_div (hasDerivAt_id' _) (by positivity)).exp.add_const 1) (by positivity)
  have hder2 : HasDerivAt (fun en ↦ 1 / (exp ((en - ch) / th) + 1)) _ en :=
    (hasDerivAt_const _ 1).fun_div ((((hasDerivAt_id' _).sub_const ch).div_const th).exp.add_const 1) (by positivity)
  rw [hder1.deriv, hder2.deriv]
  ring

/-- If electrons cross from side 1 with probability z2/(z1 + z2) and from side 2 with the complementary probability, the transmission sums in the two directions are equal. -/
theorem diffuse_transmission_sums_equal (z1 z2 : ℝ) (hz1 : 0 < z1) (hz2 : 0 < z2) :
    z1 * (z2 / (z1 + z2)) = z2 * (1 - z2 / (z1 + z2)) := by
  field_simp
  ring

/-- The derivative of the free-electron density k³/(3π²) with respect to the energy en is k/π², where k = √(2·en) is the wavenumber at that energy. -/
theorem free_electron_density_of_states (en : ℝ) (hen : 0 < en) :
    deriv (fun en ↦ (√(2 * en)) ^ 3 / (3 * π ^ 2)) en = √(2 * en) / π ^ 2 := by
  have hder : HasDerivAt (fun en ↦ (√(2 * en)) ^ 3 / (3 * π ^ 2)) _ en :=
    ((((hasDerivAt_id' _).const_mul 2).sqrt (by positivity)).fun_pow 3).div_const (3 * π ^ 2)
  rw [hder.deriv]
  field_simp
  ring

/-- For free electrons and a diffuse interface, the energy derivative of the transmission sum at the Fermi level, divided by the sum itself, is (a1² + a2²)/(a1·a2·(a1 + a2)). -/
theorem diffuse_transmission_log_deriv_at_fermi_level (a1 a2 : ℝ) (ha1 : 0 < a1) (ha2 : 0 < a2) (hne : a1 + a2 + 2 * 0 ≠ 0) :
    deriv (fun y ↦ (a1 + y) * (a2 + y) / (a1 + a2 + 2 * y)) 0 * (a1 + a2) / (a1 * a2) = (a1 ^ 2 + a2 ^ 2) / (a1 * a2 * (a1 + a2)) := by
  have hder : HasDerivAt (fun y ↦ (a1 + y) * (a2 + y) / (a1 + a2 + 2 * y)) _ 0 :=
    (((hasDerivAt_id' _).const_add a1).fun_mul ((hasDerivAt_id' _).const_add a2)).fun_div (((hasDerivAt_id' _).const_mul 2).const_add (a1 + a2)) (by positivity)
  rw [hder.deriv]
  field_simp
  ring

/-- Let the states leaving into side 1 have the mean of g1 and g2 weighted by z1 and z2 as their occupation. Then z1 times the arriving minus the leaving occupation on side 1 equals the transmission sum z1·z2/(z1 + z2) times g1 − g2. -/
theorem arriving_minus_leaving_eq_transmission_form (z1 z2 g1 g2 : ℝ) (hz1 : 0 < z1) (hz2 : 0 < z2) (hg1 : 0 < g1) (hg2 : 0 < g2) :
    z1 * (g1 - (z1 * g1 + z2 * g2) / (z1 + z2)) = z1 * z2 / (z1 + z2) * (g1 - g2) := by
  field_simp
  ring

end ElectronsCrossingADiffuseMetalMetal
